import Mathlib

/-!
# Bond energy and latent heat in a partly solid crystal layer

A crystal face borders its melt at the melting temperature. One layer is open: a fraction x of its atoms is solid, the rest liquid. All layers below are solid, all above liquid. Only bonds between solid atoms count, each lowering the energy by a positive amount, and all arrangements with the same x have equal weight. Energy changes are per site of a large layer, relative to the fully liquid layer. An atom that turns solid loses entropy; this adds the latent heat per atom to the free energy. The entropy of arrangement is not included.

In the first theorem, ep is the energy of one bond, zi the number of neighbours within the layer, and zd the number below, equal to the number above. The latent heat per atom is ep·(zi + 2·zd)/2.

The second concerns the (100) face of the diamond lattice, with bond energies e1 for nearest and e2 for second neighbours. The latent heat per atom is 2·e1 + 6·e2.
-/

open Real

namespace BondEnergyAndLatentHeatIn

/-- The energy change from forming the bonds (negative) plus x times the latent heat per atom equals the latent heat per atom times the in-layer share of neighbours, zi/(zi + 2·zd), times x·(1 − x). -/
theorem energy_change_add_latent_heat_term (x ep zi zd : ℝ) (hx : 0 < x) (hep : 0 < ep) (hzi : 0 < zi) (hzd : 0 < zd) :
    (-ep) * (zd * x + zi * x ^ 2 / 2) + x * ep * (zi + 2 * zd) / 2 = ep * (zi + 2 * zd) / 2 * (zi / (zi + 2 * zd)) * x * (1 - x) := by
  field_simp
  ring

/-- For the (100) face of the diamond lattice with first- and second-neighbour bonds, the energy change from forming the bonds (negative) plus x times the latent heat per atom equals 2·e2·x·(1 − x). -/
theorem diamond_100_energy_change_add_latent_heat_term (x e1 e2 : ℝ) (hx : 0 < x) (he1 : 0 < e1) (he2 : 0 < e2) :
    (-(2 * e1 + 4 * e2)) * x - 2 * e2 * x ^ 2 + (2 * e1 + 6 * e2) * x = 2 * e2 * x * (1 - x) := by
  ring

end BondEnergyAndLatentHeatIn
